import Mathlib

/-!
# Silicon deposition from SiCl₄ in hydrogen at equilibrium

SiCl₄ fed into excess hydrogen reaches equilibrium with pure solid silicon at fixed temperature and total pressure. The gases are ideal, and no chlorine enters the solid. Besides hydrogen, the gas contains HCl and one silicon compound with n chlorine atoms per molecule, SiHCl₃ (n = 3) or SiCl₂ (n = 2). Residual SiCl₄ is neglected except where t appears. Amounts are expressed as pressures, relative to the constant amount of hydrogen: y is HCl, s the silicon compound, t the residual SiCl₄ and f the SiCl₄ fed. The ratio r is s/y. The yield is the deposited fraction of the silicon fed. For SiCl₂, y2 is the HCl pressure; y2 and f are then in units of 1/k, where k is the constant ratio of the SiCl₂ pressure to the square of the HCl pressure.
-/

open Real

namespace SiliconDepositionFromSiclInHydrogen

/-- At the maximum deposit, four times the deposit is y − y/n and four times the feed is y + y/(4 − n). Their quotient, the yield, equals 1 − 4/(n(5 − n)). -/
theorem yield_at_maximum_deposit (y n : ℝ) (hy : 0 < y) (hn : 0 < n) (hne : y + y / (4 - n) ≠ 0) (hne1 : 4 - n ≠ 0)
    (hne2 : n * (5 - n) ≠ 0) :
    (y - y / n) / (y + y / (4 - n)) = 1 - 4 / (n * (5 - n)) := by
  grind

/-- The derivative of the yield (1 − (4 − n)r)/(1 + nr) with respect to r, the ratio of the silicon compound to HCl, is −4/(1 + nr)². -/
theorem deriv_yield_wrt_compound_to_hcl_ratio (r n : ℝ) (hr : 0 < r) (hn : 0 < n) :
    deriv (fun r ↦ (1 - (4 - n) * r) / (1 + n * r)) r = (-4) / (1 + n * r) ^ 2 := by
  have hder : HasDerivAt (fun r ↦ (1 - (4 - n) * r) / (1 + n * r)) _ r :=
    (((hasDerivAt_id' _).const_mul (4 - n)).const_sub 1).fun_div (((hasDerivAt_id' _).const_mul n).const_add 1) (by positivity)
  rw [hder.deriv]
  ring

end SiliconDepositionFromSiclInHydrogen
